import Mathlib

/-!
# Load on a particle under the centre of a wafer

A circular wafer of radius R and bending rigidity B is pressed towards a flat, rigid chuck by a uniform load per area P. It rests on a point particle of height H under its centre and on its own rim. The wafer is treated as a thin plate with small slopes and no stretching. At the rim, its height above the chuck and the radial bending moment are zero. With s = r/R and p = PR⁴/(64B), the height at distance r from the centre is w = H − p s⁴ + c s² + d s² ln s, where c and d are constants.

In the theorems, v is Poisson's ratio, eta is H/p, and de is d/p. The force F of the particle on the wafer satisfies F/(πR²P) = de/8, so de/8 is the share of the total load that the particle carries.
-/

open Real

namespace LoadOnAParticleUnderThe

/-- If the scaled logarithmic coefficient d/p is 4 + 2(1 + ν)(H/p − 1)/(3 + ν), the particle's share of the load is 1/2 + (1 + ν)(H/p − 1)/(4(3 + ν)). -/
theorem particle_load_share_from_log_coefficient (v eta de : ℝ) (hv : 0 < v) (heta : 0 < eta)
    (ede : de = 4 + 2 * (1 + v) * (eta - 1) / (3 + v)) :
    de / 8 = 1 / 2 + (1 + v) * (eta - 1) / (4 * (3 + v)) := by
  subst ede
  field_simp
  ring

/-- For H/p = (7 + 3ν)/(1 + ν), the expression 4 + 2(1 + ν)(H/p − 1)/(3 + ν) for the scaled logarithmic coefficient equals 8, the value at which the particle carries the whole load. -/
theorem log_coefficient_eq_eight_at_rim_lift_off (v : ℝ) (hv : 0 < v) :
    4 + 2 * (1 + v) * ((7 + 3 * v) / (1 + v) - 1) / (3 + v) = 8 := by
  field_simp
  ring

end LoadOnAParticleUnderThe
